import Mathlib

/-!
# Stress and voltage in an open-circuit piezoelectric film

A lossless, linear piezoelectric film vibrates along its thickness direction z, which is its polar axis. Its face at z = 0 is free, and an elastic electrode layer is bonded to the face at z = d1. No external field is applied and the electrodes carry no oscillating charge, so the electric displacement in the film is zero and the electric field is −ep·s/es. Here s is the strain, ep the piezoelectric stress coefficient e₃₃, es the permittivity at constant strain and cE the elastic modulus at constant field.

The film has thickness d1, density p1 and stiffened modulus c1 = cE + ep²/es, hence sound velocity √(c1/p1). At angular frequency w its displacement amplitude is A·cos(w·z/√(c1/p1)), where A is the value at z = 0. The factor hh = ep/es converts a displacement difference into a voltage.
-/

open Real

namespace StressAndVoltageInAnOpen

/-- With the electric field −ep·s/es inserted, the film's stress, cE·s minus ep times the field, equals the stiffened modulus cE + ep²/es times the strain s. -/
theorem open_circuit_stress_eq_stiffened_modulus_mul_strain (cE ep es s : ℝ) (hcE : 0 < cE) (hep : 0 < ep) (hes : 0 < es) (hs : 0 < s) :
    cE * s - ep * ((-ep) * s / es) = (cE + ep ^ 2 / es) * s := by
  ring

/-- The voltage amplitude across the film, hh times the displacement amplitude at z = d1 minus that at z = 0, equals hh·A·(cos θ − 1), where θ = w·d1/√(c1/p1) is the phase across the film. -/
theorem film_voltage_amplitude_eq_cos_phase_sub_one (A w c1 p1 d1 hh : ℝ) (hA : 0 < A) (hw : 0 < w) (hc1 : 0 < c1) (hp1 : 0 < p1)
    (hd1 : 0 < d1) (hhh : 0 < hh) :
    hh * (A * cos (w * d1 / √(c1 / p1)) - A * cos (w * 0 / √(c1 / p1))) = hh * A * (cos (w * d1 / √(c1 / p1)) - 1) := by
  simp
  ring

end StressAndVoltageInAnOpen
